import Mathlib

/-!
# Electron and hole masses at the R point of cubic CsPbCl₃

In cubic CsPbCl₃ the band gap g lies at the R point, between an s-like valence edge and a p-like conduction edge with j = 1/2. The spin–orbit splitting d separates the p levels with j = 3/2 from those with j = 1/2. The k·p coupling is assumed to act between the valence-edge function S and the p triplet alone, with strength p = (2/m₀)|⟨S|p_z|Z⟩|², where Z is the p_z-like function and m₀ the free-electron mass.

For wave vector q measured from R, let w = ħ²q²/(2m₀), and let x be the band energy measured from the valence edge, minus w. The model then gives the dispersion relation w(x) = x(x − g)(x − g − d)/(p(x − g − d/3)), which is taken as the premise here. The electron mass is mₑ, and the hole mass mₕ is minus the valence-band mass.
-/

open Real

namespace ElectronAndHoleMassesAtThe

/-- At the conduction edge x = g, the dispersion relation gives m₀/mₑ = 1 + 1/(dw/dx) = 1 + p/(3g). -/
theorem inverse_electron_mass_from_dispersion (g d p : ℝ) (hg : 0 < g) (hd : 0 < d) (hp : 0 < p)
    (hne : deriv (fun x ↦ x * (x - g) * (x - g - d) / (p * (x - g - d / 3))) g ≠ 0)
    (hne1 : p * (g - g - d / 3) ≠ 0) :
    1 + 1 / deriv (fun x ↦ x * (x - g) * (x - g - d) / (p * (x - g - d / 3))) g = 1 + p / (3 * g) := by
  have hder : HasDerivAt (fun x ↦ x * (x - g) * (x - g - d) / (p * (x - g - d / 3))) _ g :=
    (((hasDerivAt_id' _).fun_mul ((hasDerivAt_id' _).sub_const g)).fun_mul (((hasDerivAt_id' _).sub_const g).sub_const d)).fun_div ((((hasDerivAt_id' _).sub_const g).sub_const (d / 3)).const_mul p) (by positivity)
  rw [hder.deriv]
  field_simp
  ring

/-- At the valence edge x = 0, the dispersion relation gives m₀/mₕ = −1 − 1/(dw/dx) = −1 + (p/3)(1/g + 2/(g + d)). -/
theorem inverse_hole_mass_from_dispersion (g d p : ℝ) (hg : 0 < g) (hd : 0 < d) (hp : 0 < p)
    (hne : deriv (fun x ↦ x * (x - g) * (x - g - d) / (p * (x - g - d / 3))) 0 ≠ 0)
    (hne1 : p * (0 - g - d / 3) ≠ 0) :
    (-1) - 1 / deriv (fun x ↦ x * (x - g) * (x - g - d) / (p * (x - g - d / 3))) 0 = (-1) + p / 3 * (1 / g + 2 / (g + d)) := by
  have hder : HasDerivAt (fun x ↦ x * (x - g) * (x - g - d) / (p * (x - g - d / 3))) _ 0 :=
    (((hasDerivAt_id' _).fun_mul ((hasDerivAt_id' _).sub_const g)).fun_mul (((hasDerivAt_id' _).sub_const g).sub_const d)).fun_div ((((hasDerivAt_id' _).sub_const g).sub_const (d / 3)).const_mul p) (by positivity)
  rw [hder.deriv]
  grind

/-- The difference m₀/mₕ − m₀/mₑ of the two mass formulas equals 2(p/(3(g + d)) − 1). -/
theorem inverse_hole_mass_sub_inverse_electron_mass (g d p : ℝ) (hg : 0 < g) (hd : 0 < d) (hp : 0 < p) :
    (-1) + p / 3 * (1 / g + 2 / (g + d)) - (1 + p / (3 * g)) = 2 * (p / (3 * (g + d)) - 1) := by
  field_simp
  ring

end ElectronAndHoleMassesAtThe
